import Mathlib

/-!
# Energy lost by charge sharing in a destructive memory read

A memory cell (linear capacitance cs, voltage vp+v) shares charge with a floating bitline (linear capacitance cb, precharged to vp) through a path that neither stores nor leaks charge. The initial voltage difference is v, r = cs/cb, pp = cs/(cs+cb), Cₑ = cs·cb/(cs+cb), and the signal ΔV is the bitline's rise on equalisation.

The path may be a square-law transistor with gain kk; a node's overdrive is gate voltage minus threshold minus node voltage. With a the bitline's initial overdrive, ww = a−ΔV, xx = a/ΔV and bb = (1/2−pp)·v/ww; uu is the instantaneous cell–bitline voltage difference, and s is time in units of Cₑ/(kk·ww). The heat released is Cₑ(v²−uu²)/2, reaching E₀ = Cₑv²/2 on equalisation.

Exceptions: in the fixed-signal theorem v is ΔV; in the saturation theorem v is a and s is time itself.
-/

open Real

namespace EnergyLostByChargeSharingIn

/-- The reciprocals of the cell and bitline capacitances add up to the reciprocal of Cₑ = cs·cb/(cs+cb). -/
theorem effective_capacitance_is_series_combination (cs cb : ℝ) (hcs : 0 < cs) (hcb : 0 < cb) :
    1 / cs + 1 / cb = 1 / (cs * cb / (cs + cb)) := by
  field_simp
  ring

/-- The energy initially stored in the two capacitors, minus the energy stored when the same total charge sits at a common voltage, equals Cₑv²/2. -/
theorem energy_lost_on_equalisation (cs cb v vp : ℝ) (hcs : 0 < cs) (hcb : 0 < cb) (hv : 0 < v) (hvp : 0 < vp) :
    cs * (vp + v) ^ 2 / 2 + cb * vp ^ 2 / 2 - (cs * (vp + v) + cb * vp) ^ 2 / (2 * (cs + cb)) = cs * cb / (cs + cb) * v ^ 2 / 2 := by
  field_simp
  ring

/-- The common voltage after equalisation, total charge over total capacitance, exceeds the precharge vp by cs/(cs+cb) times the initial difference v. -/
theorem bitline_signal_from_charge_sharing (cs cb v vp : ℝ) (hcs : 0 < cs) (hcb : 0 < cb) (hv : 0 < v) (hvp : 0 < vp) :
    (cs * (vp + v) + cb * vp) / (cs + cb) - vp = cs / (cs + cb) * v := by
  field_simp
  ring

/-- With cell capacitance cs = r·cb, the loss Cₑv²/2 equals cs·v²/(2(1+r)). -/
theorem loss_in_terms_of_capacitance_ratio (cb v r : ℝ) (hcb : 0 < cb) (hv : 0 < v) (hr : 0 < r) :
    r * cb * cb / (r * cb + cb) * v ^ 2 / 2 = r * cb * v ^ 2 / (2 * (1 + r)) := by
  field_simp
  ring

/-- Here v is the signal ΔV. With cell capacitance r·cb and initial difference v(1+1/r), the loss on equalisation equals cb·v²(1+1/r)/2. -/
theorem loss_at_fixed_signal (cb v r : ℝ) (hcb : 0 < cb) (hv : 0 < v) (hr : 0 < r) :
    r * cb * cb / (r * cb + cb) * (v * (1 + 1 / r)) ^ 2 / 2 = cb * v ^ 2 * (1 + 1 / r) / 2 := by
  field_simp

/-- With overdrives ww+pp·uu at the bitline and ww−(1−pp)·uu at the cell, the square-law current, kk/2 times the difference of their squares, equals kk·(ww·uu − (1/2−pp)·uu²). -/
theorem square_law_current_in_terms_of_voltage_difference (kk ww uu pp : ℝ) (hkk : 0 < kk) (hww : 0 < ww) (huu : 0 < uu) (hpp : 0 < pp) :
    kk / 2 * ((ww + pp * uu) ^ 2 - (ww - (1 - pp) * uu) ^ 2) = kk * (ww * uu - (1 / 2 - pp) * uu ^ 2) := by
  ring

/-- For bb > 0 and s > 0, the normalised voltage difference y = uu/v, given by 1/(bb+(1−bb)eˢ), satisfies dy/ds = −y + bb·y² wherever its denominator is nonzero. -/
theorem normalised_difference_satisfies_discharge_equation (s bb : ℝ) (hs : 0 < s) (hbb : 0 < bb) (hne : bb + (1 - bb) * exp s ≠ 0)
    (hne1 : (bb + (1 - bb) * exp s) ^ 2 ≠ 0) :
    deriv (fun s ↦ 1 / (bb + (1 - bb) * exp s)) s = (-1) / (bb + (1 - bb) * exp s) + bb / (bb + (1 - bb) * exp s) ^ 2 := by
  have hder : HasDerivAt (fun s ↦ 1 / (bb + (1 - bb) * exp s)) _ s :=
    (hasDerivAt_const _ 1).fun_div (((hasDerivAt_id' _).exp.const_mul (1 - bb)).const_add bb) hne
  rw [hder.deriv]
  field_simp
  ring

/-- For bb > 0, the fraction of E₀ released as heat, 1 − 1/(bb+(1−bb)eˢ)², has derivative 2(1−bb) with respect to s at s = 0. -/
theorem initial_slope_of_heat_fraction (bb : ℝ) (hbb : 0 < bb) (hne : (bb + (1 - bb) * exp 0) ^ 2 ≠ 0) :
    deriv (fun s ↦ 1 - 1 / (bb + (1 - bb) * exp s) ^ 2) 0 = 2 * (1 - bb) := by
  have hder : HasDerivAt (fun s ↦ 1 - 1 / (bb + (1 - bb) * exp s) ^ 2) _ 0 :=
    ((hasDerivAt_const _ 1).fun_div ((((hasDerivAt_id' _).exp.const_mul (1 - bb)).const_add bb).fun_pow 2) (by positivity)).const_sub 1
  rw [hder.deriv]
  norm_num

/-- Here v is the bitline's initial overdrive and s is time. For s > 0, the overdrive y = v/(1+kk·v·s/(2cb)) satisfies cb·dy/ds = −(kk/2)·y², the equation for charging the bitline through a saturated transistor. -/
theorem bitline_overdrive_satisfies_saturation_equation (cb v kk s : ℝ) (hcb : 0 < cb) (hv : 0 < v) (hkk : 0 < kk) (hs : 0 < s) :
    cb * deriv (fun s ↦ v / (1 + kk * v * s / (2 * cb))) s = (-kk) / 2 * (v / (1 + kk * v * s / (2 * cb))) ^ 2 := by
  have hder : HasDerivAt (fun s ↦ v / (1 + kk * v * s / (2 * cb))) _ s :=
    (hasDerivAt_const _ v).fun_div ((((hasDerivAt_id' _).const_mul (kk * v)).div_const (2 * cb)).const_add 1) (by positivity)
  rw [hder.deriv]
  field_simp
  ring

/-- The expression xx(2−xx), the fraction of E₀ finally released at weak gate drive (0 < xx < 1), falls short of 1 by (1−xx)². -/
theorem heat_deficit_at_weak_gate_drive (xx : ℝ) (hxx : 0 < xx) :
    1 - xx * (2 - xx) = (1 - xx) ^ 2 := by
  ring

end EnergyLostByChargeSharingIn
